import Mathlib

/-!
# Two identities for the overlap of Gaussian-blurred edges in mark localisation

An alignment mark is imaged in one dimension as alternately rising and falling edges with spacing w, each blurred by a normalised Gaussian of standard deviation s. The photon counts are Poisson distributed, and the step at each edge is small compared with the background. The Fisher information on the mark's position is then a sum over pairs of edges of integrals of the product of two Gaussians. In the first theorem, x is the coordinate across the edges, and a and b are the positions of two edges; the product of their Gaussians has the exponent −[(x − a)² + (x − b)²]/(2s²). In the second, z = w/s is the spacing in units of the blur, and log is the natural logarithm. The overlap parameter q = exp(−z²/4) is the integral for two neighbouring edges divided by that for an edge with itself.
-/

open Real

namespace TwoIdentitiesForTheOverlapOf

/-- The sum of the squared distances from x to the edges at a and b equals twice the squared distance from x to their midpoint plus half their squared separation. -/
theorem complete_square_for_two_edges (x a b : ℝ) :
    (x - a) ^ 2 + (x - b) ^ 2 = 2 * (x - (a + b) / 2) ^ 2 + (a - b) ^ 2 / 2 := by
  ring

/-- For a positive ratio z = w/s of spacing to blur, the overlap parameter q = exp(−z²/4) satisfies 4 ln(1/q) = z². -/
theorem four_log_inverse_overlap_eq_spacing_ratio_sq (z : ℝ) (hz : 0 < z) :
    4 * log (1 / exp ((-z ^ 2) / 4)) = z ^ 2 := by
  simp
  ring

end TwoIdentitiesForTheOverlapOf
